import Mathlib

/-!
# Longest mean escape time from a diode with a potential pocket

Electrons diffuse with coefficient D through a drift region of length L between two contacts, divided into m intervals of equal width. The upper of two energy levels is open to both contacts. The lower level, one phonon energy below, exists only in the middle interval and forms a pocket. Electrons enter and leave it by phonon emission and absorption.

x is the phonon energy divided by the thermal energy k_BT, z the density of states of the lower level divided by that of the upper, and la = ΓL²/D, where Γ is the phonon emission rate at zero phonon occupation. th = 8Dt/L² is the scaled form of t, the longest mean time to reach a contact. The premise is the model's formula th = 1 + 2z·exp(x)/m + 8z(exp(x) − 1)/la.
-/

open Real

namespace LongestMeanEscapeTimeFromA

/-- The derivative of the scaled longest mean escape time with respect to the ratio x of phonon energy to thermal energy, taken at x = 0, is z(2/m + 8/la). -/
theorem deriv_scaled_escape_time_at_zero_phonon_energy_ratio (z m la : ℝ) (hz : 0 < z) (hm : 0 < m) (hla : 0 < la) :
    deriv (fun x ↦ 1 + 2 * z * exp x / m + 8 * z * (exp x - 1) / la) 0 = z * (2 / m + 8 / la) := by
  have hder : HasDerivAt (fun x ↦ 1 + 2 * z * exp x / m + 8 * z * (exp x - 1) / la) _ 0 :=
    ((((hasDerivAt_id' _).exp.const_mul (2 * z)).div_const m).const_add 1).fun_add ((((hasDerivAt_id' _).exp.sub_const 1).const_mul (8 * z)).div_const la)
  rw [hder.deriv]
  simp
  ring

/-- Subtracting the exponential term z(2/m + 8/la)·exp(x) from the scaled longest mean escape time leaves exactly 1 − 8z/la. -/
theorem scaled_escape_time_sub_exponential_term (x z m la th : ℝ) (hx : 0 < x) (hz : 0 < z) (hm : 0 < m) (hla : 0 < la)
    (eth : th = 1 + 2 * z * exp x / m + 8 * z * (exp x - 1) / la) :
    th - z * (2 / m + 8 / la) * exp x = 1 - 8 * z / la := by
  subst eth
  ring

end LongestMeanEscapeTimeFromA
